import Mathlib

/-!
# Partition functions of three bosons and three fermions on equally spaced levels

Identical non-interacting particles occupy the one-particle levels 0, d, 2d, …, with spacing d > 0. The ladder has no upper end, and each level is a single state. The particle number is fixed at three, and the system is in canonical equilibrium at temperature T > 0. The symbol q is the Boltzmann factor e^(−d/(kT)) of one spacing, with k the Boltzmann constant, so 0 < q < 1. The theorems assume only that q is positive and that the denominators are nonzero.

The one-particle partition function is z(q) = 1/(1 − q); z(q²) and z(q³) are its values at T/2 and T/3. The partition function of three bosons is 1/[(1 − q)(1 − q²)(1 − q³)]. That of three fermions has the extra factor q³, from their ground-state energy 3d. The theorems are algebraic identities that express these two products through z.
-/

open Real

namespace PartitionFunctionsOfThreeBosonsAnd

/-- The combination [z(q)³ + 3 z(q) z(q²) + 2 z(q³)]/6 of one-particle partition functions equals 1/[(1 − q)(1 − q²)(1 − q³)], the product form of the partition function of three bosons. -/
theorem three_boson_product_from_one_particle_partition_functions (q : ℝ) (hq : 0 < q) (hne : 1 - q ≠ 0) (hne1 : (1 - q) * (1 - q ^ 2) ≠ 0)
    (hne2 : 1 - q ^ 3 ≠ 0) (hne3 : (1 - q) * (1 - q ^ 2) * (1 - q ^ 3) ≠ 0) :
    ((1 / (1 - q)) ^ 3 + 3 / ((1 - q) * (1 - q ^ 2)) + 2 / (1 - q ^ 3)) / 6 = 1 / ((1 - q) * (1 - q ^ 2) * (1 - q ^ 3)) := by
  grind

/-- The combination [z(q)³ − 3 z(q) z(q²) + 2 z(q³)]/6 of one-particle partition functions equals q³/[(1 − q)(1 − q²)(1 − q³)], the product form of the partition function of three fermions. -/
theorem three_fermion_product_from_one_particle_partition_functions (q : ℝ) (hq : 0 < q) (hne : 1 - q ≠ 0) (hne1 : (1 - q) * (1 - q ^ 2) ≠ 0)
    (hne2 : 1 - q ^ 3 ≠ 0) (hne3 : (1 - q) * (1 - q ^ 2) * (1 - q ^ 3) ≠ 0) :
    ((1 / (1 - q)) ^ 3 - 3 / ((1 - q) * (1 - q ^ 2)) + 2 / (1 - q ^ 3)) / 6 = q ^ 3 / ((1 - q) * (1 - q ^ 2) * (1 - q ^ 3)) := by
  grind

end PartitionFunctionsOfThreeBosonsAnd
